import Mathlib

/-!
# Probability current of a bead dragged by a harmonic optical trap

An overdamped bead with friction coefficient gm is dragged through a liquid at rest by a harmonic trap of stiffness kp moving at speed vb. The coordinate y is the bead's position minus the trap centre, th is the thermal energy k_BT, and ts = gm/kp is the relaxation time. The drift of y is −y/ts − vb and the diffusion coefficient is th/gm (Einstein relation), so a density p carries the current (−y/ts − vb)·p − (th/gm)·∂p/∂y.

Pst is the Gaussian density of variance th/kp and mean −vb·ts. For a switch of the trap speed from va to vb at time zero, Pt is the Gaussian density of the same variance with mean mub = −vb·ts + (vb − va)·ts·exp(−t/ts) at time t, and jt is its current. The quantities kp, gm, th, va, vb and t are positive.
-/

open Real

namespace ProbabilityCurrentOfABeadDragged

/-- For the Gaussian Pst, centred a distance vb·ts behind the trap centre, the diffusion coefficient times ∂Pst/∂y equals the drift times Pst. Its probability current in the frame of the trap therefore vanishes at every y. -/
theorem stationary_gaussian_has_zero_current (y kp gm th vb ts Pst : ℝ) (hkp : 0 < kp) (hgm : 0 < gm) (hth : 0 < th) (hvb : 0 < vb)
    (ets : ts = gm / kp)
    (ePst : Pst = √(kp / (2 * π * th)) * exp ((-kp) * (y + vb * ts) ^ 2 / (2 * th))) :
    th / gm * deriv (fun y ↦ √(kp / (2 * π * th)) * exp ((-kp) * (y + vb * (gm / kp)) ^ 2 / (2 * th))) y = ((-y) / ts - vb) * Pst := by
  subst ePst ets
  have hder : HasDerivAt (fun y ↦ √(kp / (2 * π * th)) * exp ((-kp) * (y + vb * (gm / kp)) ^ 2 / (2 * th))) _ y :=
    (((((hasDerivAt_id' _).add_const (vb * (gm / kp))).fun_pow 2).const_mul (-kp)).div_const (2 * th)).exp.const_mul (√(kp / (2 * π * th)))
  rw [hder.deriv]
  grind

/-- At time t after the trap speed is switched from va to vb, the Gaussian Pt with mean mub carries the current jt = −(vb − va)·exp(−t/ts)·Pt in the frame of the trap. This is the density times a velocity that does not depend on y. -/
theorem current_of_relaxing_gaussian_after_speed_switch (y t kp gm th va vb ts mub Pt jt : ℝ) (ht : 0 < t) (hkp : 0 < kp) (hgm : 0 < gm)
    (hth : 0 < th) (hva : 0 < va) (hvb : 0 < vb) (ets : ts = gm / kp)
    (emub : mub = (-vb) * ts + (vb - va) * ts * exp ((-t) / ts))
    (ePt : Pt = √(kp / (2 * π * th)) * exp ((-kp) * (y - mub) ^ 2 / (2 * th)))
    (ejt : jt = ((-y) / ts - vb) * Pt - th / gm * deriv (fun y ↦ √(kp / (2 * π * th)) * exp ((-kp) * (y - ((-vb) * (gm / kp) + (vb - va) * (gm / kp) * exp ((-t) / (gm / kp)))) ^ 2 / (2 * th))) y) :
    jt = (-(vb - va)) * exp ((-t) / ts) * Pt := by
  subst ejt ePt emub ets
  have hder : HasDerivAt (fun y ↦ √(kp / (2 * π * th)) * exp ((-kp) * (y - ((-vb) * (gm / kp) + (vb - va) * (gm / kp) * exp ((-t) / (gm / kp)))) ^ 2 / (2 * th))) _ y :=
    (((((hasDerivAt_id' _).sub_const ((-vb) * (gm / kp) + (vb - va) * (gm / kp) * exp ((-t) / (gm / kp)))).fun_pow 2).const_mul (-kp)).div_const (2 * th)).exp.const_mul (√(kp / (2 * π * th)))
  rw [hder.deriv]
  grind

end ProbabilityCurrentOfABeadDragged
